import Mathlib

/-!
# Depletion capacitance, doping ratio and index response of an abrupt p-n phase shifter

An abrupt p-n phase shifter has uniform, fully ionised donor and acceptor densities Nd and Na and a carrier-free depletion layer. Here ep is the static permittivity, q the elementary charge, U the potential drop across the layer (built-in voltage plus reverse bias), and Ssum = 1/Na + 1/Nd. The layer's width is taken as W = √(2·ep·U·Ssum/q), with n-side width xn = W·Na/(Na+Nd) and p-side width W·Nd/(Na+Nd). Q = q·Nd·xn is its n-side charge per unit area. Holding capacitance and U fixed holds Ssum at a value s0. The constants ae and ah are the power absorption coefficients, and be and bh the refractive index decreases, per unit density of electrons and holes respectively. Both sides carry equal optical weight, and the weight per unit length has the constant value w0 throughout the depletion layer.
-/

open Real

namespace DepletionCapacitanceDopingRatioAndIndex

/-- The depletion capacitance per unit area, the derivative of the n-side depletion charge with respect to U at fixed dopings, equals ep/W. -/
theorem depletion_capacitance_eq_permittivity_div_width (Nd Na ep q U Ssum W : ℝ) (hNd : 0 < Nd) (hNa : 0 < Na) (hep : 0 < ep) (hq : 0 < q)
    (hU : 0 < U) (eSsum : Ssum = 1 / Na + 1 / Nd) (eW : W = √(2 * ep * U * Ssum / q)) :
    deriv (fun U ↦ q * Nd * (√(2 * ep * U * (1 / Na + 1 / Nd) / q) * Na / (Na + Nd))) U = ep / W := by
  subst eW eSsum
  have hder : HasDerivAt (fun U ↦ q * Nd * (√(2 * ep * U * (1 / Na + 1 / Nd) / q) * Na / (Na + Nd))) _ U :=
    (((((((hasDerivAt_id' _).const_mul (2 * ep)).mul_const (1 / Na + 1 / Nd)).div_const q).sqrt (by positivity)).mul_const Na).div_const (Na + Nd)).const_mul (q * Nd)
  rw [hder.deriv]
  field_simp
  ring

/-- The depletion charge per unit area Q equals twice the product of the potential drop U and the capacitance per unit area ep/W. -/
theorem depletion_charge_eq_twice_capacitance_mul_voltage (Nd Na ep q U Ssum W xn Q : ℝ) (hNd : 0 < Nd) (hNa : 0 < Na) (hep : 0 < ep) (hq : 0 < q)
    (hU : 0 < U) (eSsum : Ssum = 1 / Na + 1 / Nd) (eW : W = √(2 * ep * U * Ssum / q))
    (exn : xn = W * Na / (Na + Nd)) (eQ : Q = q * Nd * xn) :
    Q = 2 * U * ep / W := by
  subst eQ exn eW eSsum
  grind

/-- The acceptor density Na is a root of t² − Ssum·P·t + P = 0, where P = Na·Nd is the product of the dopings. -/
theorem acceptor_density_is_root_of_doping_quadratic (Nd Na Ssum : ℝ) (hNd : 0 < Nd) (hNa : 0 < Na) (eSsum : Ssum = 1 / Na + 1 / Nd) :
    Na ^ 2 - Ssum * Na * Nd * Na + Na * Nd = 0 := by
  subst eSsum
  field_simp
  ring

/-- Along the constraint 1/Na + 1/Nd = s0, the acceptor density Na = 1/(s0 − 1/Nd) has derivative −Na²/Nd² with respect to Nd. -/
theorem acceptor_density_derivative_at_fixed_reciprocal_sum (Nd s0 : ℝ) (hNd : 0 < Nd) (hs0 : 0 < s0) (hne : s0 - 1 / Nd ≠ 0) :
    deriv (fun Nd ↦ 1 / (s0 - 1 / Nd)) Nd = (-(1 / (s0 - 1 / Nd)) ^ 2) / Nd ^ 2 := by
  have hder : HasDerivAt (fun Nd ↦ 1 / (s0 - 1 / Nd)) _ Nd :=
    (hasDerivAt_const _ 1).fun_div (((hasDerivAt_const _ 1).fun_div (hasDerivAt_id' _) (by positivity)).const_sub s0) hne
  rw [hder.deriv]
  field_simp
  ring

/-- The loss factor (ae + ah·r)(1 + 1/r), which is Ssum·(ae·Nd + ah·Na) written in the doping ratio r = Na/Nd, has the same value at equal doping, r = 1, as at r = ae/ah, where ae·Nd = ah·Na. -/
theorem loss_factor_same_for_equal_doping_and_balanced_absorption (ae ah : ℝ) (hae : 0 < ae) (hah : 0 < ah) :
    (ae + ah * 1) * (1 + 1 / 1) = (ae + ah * (ae / ah)) * (1 + 1 / (ae / ah)) := by
  field_simp

/-- The effective index change per unit voltage, expressed as w0 times the sum of be·Nd and bh·Na multiplied respectively by the derivatives of the n-side and p-side depletion widths with respect to U, equals w0·(be + bh)·C/q. Here C = ep/W is the capacitance per unit area. -/
theorem effective_index_response_proportional_to_capacitance (Nd Na ep q U w0 be bh Ssum W : ℝ) (hNd : 0 < Nd) (hNa : 0 < Na) (hep : 0 < ep)
    (hq : 0 < q) (hU : 0 < U) (hw0 : 0 < w0) (hbe : 0 < be) (hbh : 0 < bh)
    (eSsum : Ssum = 1 / Na + 1 / Nd) (eW : W = √(2 * ep * U * Ssum / q)) :
    w0 * (be * Nd * deriv (fun U ↦ √(2 * ep * U * (1 / Na + 1 / Nd) / q) * Na / (Na + Nd)) U + bh * Na * deriv (fun U ↦ √(2 * ep * U * (1 / Na + 1 / Nd) / q) * Nd / (Na + Nd)) U) = w0 * (be + bh) * (ep / W) / q := by
  subst eW eSsum
  have hder1 : HasDerivAt (fun U ↦ √(2 * ep * U * (1 / Na + 1 / Nd) / q) * Na / (Na + Nd)) _ U :=
    ((((((hasDerivAt_id' _).const_mul (2 * ep)).mul_const (1 / Na + 1 / Nd)).div_const q).sqrt (by positivity)).mul_const Na).div_const (Na + Nd)
  have hder2 : HasDerivAt (fun U ↦ √(2 * ep * U * (1 / Na + 1 / Nd) / q) * Nd / (Na + Nd)) _ U :=
    ((((((hasDerivAt_id' _).const_mul (2 * ep)).mul_const (1 / Na + 1 / Nd)).div_const q).sqrt (by positivity)).mul_const Nd).div_const (Na + Nd)
  rw [hder1.deriv, hder2.deriv]
  field_simp
  ring

end DepletionCapacitanceDopingRatioAndIndex
